import Mathlib

/-!
# Relaxation times and density of states in a two-subband channel

Electrons in a two-dimensional channel occupy two subbands with the same isotropic in-plane mass M. They scatter elastically within and between the subbands, at rates even in the turning angle θ, and respond to a weak uniform force to first order.

The relaxation time is taken in the symmetric case, where both subbands have equal wavenumbers and equal scattering rates. There p1 is the total out-rate of a subband minus the integral over θ of its intrasubband rate times cos θ, and b12 is the integral over θ of the intersubband rate times cos θ.

For the density of states, En is the kinetic energy above the subband edge and hb is the reduced Planck constant ħ. States are counted per area, for one spin and one valley.
-/

open Real

namespace RelaxationTimesAndDensityOfStates

/-- For two subbands with equal wavenumbers and equal rates, the relaxation time (p1 + b12)/(p1² − b12²) equals 1/(p1 − b12). -/
theorem relaxation_time_of_symmetric_subbands (p1 b12 : ℝ) (hp1 : 0 < p1) (hb12 : 0 < b12) (hne : p1 ^ 2 - b12 ^ 2 ≠ 0)
    (hne1 : p1 - b12 ≠ 0) :
    (p1 + b12) / (p1 ^ 2 - b12 ^ 2) = 1 / (p1 - b12) := by
  field_simp
  ring

/-- The number of states per area below kinetic energy En, k²/(4π) with k² = 2·M·En/ħ², has the derivative M/(2πħ²) with respect to En. This is the density of states for one spin and one valley. -/
theorem density_of_states_from_state_count (En M hb : ℝ) (hEn : 0 < En) (hM : 0 < M) (hhb : 0 < hb) :
    deriv (fun En ↦ 2 * M * En / hb ^ 2 / (4 * π)) En = M / (2 * π * hb ^ 2) := by
  have hder : HasDerivAt (fun En ↦ 2 * M * En / hb ^ 2 / (4 * π)) _ En :=
    (((hasDerivAt_id' _).const_mul (2 * M)).div_const (hb ^ 2)).div_const (4 * π)
  rw [hder.deriv]
  ring

end RelaxationTimesAndDensityOfStates
